import Mathlib

/-!
# Threshold voltage and capacitance overhead of a parallel datapath

A single unit runs at maximum rate from supply voltage v; n parallel units sustain the same throughput z at supply u. The path delay at supply x is assumed proportional to x/(x − t)², with threshold voltage t common to both designs. Each parallel unit may be n times slower, so u/(u − t)² = n·v/(v − t)². Solving this delay condition gives the inferred threshold tt = (u − ss·v)/(1 − ss), where ss = √(u/(n·v)). The logarithmic delay mismatch is log(u/(u − t)²) − log(n·v/(v − t)²).

Switching power is capacitance times supply squared times operation rate. Routing and multiplexing increase the switched capacitance by a fraction hs. With rr the ratio of parallel to single-unit switching power, the inferred overhead is hs = rr·(v/u)² − 1. Each derivative holds the other variables fixed.
-/

open Real

namespace ThresholdVoltageAndCapacitanceOverheadOf

/-- For ss ≠ 1, the parallel supply u minus the inferred threshold tt equals ss·(v − u)/(1 − ss). -/
theorem supply_minus_inferred_threshold (u v n ss tt : ℝ) (hu : 0 < u) (hv : 0 < v) (hn : 0 < n) (hne : 1 - ss ≠ 0)
    (ess : ss = √(u / (n * v))) (ett : tt = (u - ss * v) / (1 - ss)) :
    u - tt = ss * (v - u) / (1 - ss) := by
  subst ett ess
  field_simp
  ring

/-- With the inferred overhead hs, the switching power of n units, each at rate z/n and supply u, divided by that of one unit at rate z and supply v, equals rr. The common capacitance factor is left out of both powers. -/
theorem inferred_overhead_reproduces_power_ratio (u v n rr z hs : ℝ) (hu : 0 < u) (hv : 0 < v) (hn : 0 < n) (hrr : 0 < rr) (hz : 0 < z)
    (ehs : hs = rr * (v / u) ^ 2 - 1) :
    n * (1 + hs) * u ^ 2 * (z / n) / (v ^ 2 * z) = rr := by
  subst ehs
  field_simp
  ring

/-- The parallel supply u times the derivative of the logarithmic delay mismatch with respect to u equals −(u + t)/(u − t), provided neither supply equals the threshold t. -/
theorem delay_mismatch_sensitivity_to_parallel_supply (u v n t : ℝ) (hu : 0 < u) (hv : 0 < v) (hn : 0 < n) (ht : 0 < t) (hne : (u - t) ^ 2 ≠ 0)
    (hne1 : (v - t) ^ 2 ≠ 0) (hne2 : u - t ≠ 0) :
    u * deriv (fun u ↦ log (u / (u - t) ^ 2) - log (n * v / (v - t) ^ 2)) u = (-(u + t)) / (u - t) := by
  have hder : HasDerivAt (fun u ↦ log (u / (u - t) ^ 2) - log (n * v / (v - t) ^ 2)) _ u :=
    (((hasDerivAt_id' _).fun_div (((hasDerivAt_id' _).sub_const t).fun_pow 2) hne).log (by positivity)).sub_const (log (n * v / (v - t) ^ 2))
  rw [hder.deriv]
  field_simp
  ring

/-- The single-unit supply v times the derivative of the logarithmic delay mismatch with respect to v equals (v + t)/(v − t), provided neither supply equals the threshold t. -/
theorem delay_mismatch_sensitivity_to_single_unit_supply (u v n t : ℝ) (hu : 0 < u) (hv : 0 < v) (hn : 0 < n) (ht : 0 < t) (hne : (u - t) ^ 2 ≠ 0)
    (hne1 : (v - t) ^ 2 ≠ 0) (hne2 : v - t ≠ 0) :
    v * deriv (fun v ↦ log (u / (u - t) ^ 2) - log (n * v / (v - t) ^ 2)) v = (v + t) / (v - t) := by
  have hder : HasDerivAt (fun v ↦ log (u / (u - t) ^ 2) - log (n * v / (v - t) ^ 2)) _ v :=
    ((((hasDerivAt_id' _).const_mul n).fun_div (((hasDerivAt_id' _).sub_const t).fun_pow 2) hne1).log (by positivity)).const_sub (log (u / (u - t) ^ 2))
  rw [hder.deriv]
  field_simp
  ring

/-- The power ratio rr times the derivative of the inferred overhead with respect to rr equals 1 + hs. -/
theorem overhead_sensitivity_to_power_ratio (u v rr hs : ℝ) (hu : 0 < u) (hv : 0 < v) (hrr : 0 < rr)
    (ehs : hs = rr * (v / u) ^ 2 - 1) :
    rr * deriv (fun rr ↦ rr * (v / u) ^ 2 - 1) rr = 1 + hs := by
  subst ehs
  have hder : HasDerivAt (fun rr ↦ rr * (v / u) ^ 2 - 1) _ rr :=
    ((hasDerivAt_id' _).mul_const ((v / u) ^ 2)).sub_const 1
  rw [hder.deriv]
  ring

/-- The parallel supply u times the derivative of the inferred overhead with respect to u equals −2(1 + hs). -/
theorem overhead_sensitivity_to_parallel_supply (u v rr hs : ℝ) (hu : 0 < u) (hv : 0 < v) (hrr : 0 < rr)
    (ehs : hs = rr * (v / u) ^ 2 - 1) :
    u * deriv (fun u ↦ rr * (v / u) ^ 2 - 1) u = (-2) * (1 + hs) := by
  subst ehs
  have hder : HasDerivAt (fun u ↦ rr * (v / u) ^ 2 - 1) _ u :=
    ((((hasDerivAt_const _ v).fun_div (hasDerivAt_id' _) (by positivity)).fun_pow 2).const_mul rr).sub_const 1
  rw [hder.deriv]
  grind

/-- The single-unit supply v times the derivative of the inferred overhead with respect to v equals 2(1 + hs). -/
theorem overhead_sensitivity_to_single_unit_supply (u v rr hs : ℝ) (hu : 0 < u) (hv : 0 < v) (hrr : 0 < rr)
    (ehs : hs = rr * (v / u) ^ 2 - 1) :
    v * deriv (fun v ↦ rr * (v / u) ^ 2 - 1) v = 2 * (1 + hs) := by
  subst ehs
  have hder : HasDerivAt (fun v ↦ rr * (v / u) ^ 2 - 1) _ v :=
    ((((hasDerivAt_id' _).div_const u).fun_pow 2).const_mul rr).sub_const 1
  rw [hder.deriv]
  ring

end ThresholdVoltageAndCapacitanceOverheadOf
